import Mathlib

/-!
# Subband slope and Fermi antiderivative for a ballistic nanotube transistor

A semiconducting nanotube carries electrons ballistically between a source and a drain at temperature T. Only the lowest conduction subband counts. At the barrier top E₁ its energy is E = E₁ − Δ + Δ√(1 + q²), where Δ = 2ħv₀/(3d), d is the tube diameter and v₀ the band velocity. The variable q = ħv₀k/Δ is the dimensionless axial wave number, k being the axial wave number itself. A state moves at the velocity (1/ħ) dE/dk, so the current becomes an energy integral of the difference between the Fermi functions of the two contacts. For a contact with chemical potential μ, x = E/(k_B T) is the electron energy and y = μ/(k_B T) the chemical potential, both in units of the thermal energy k_B T. The Fermi function is then 1/(1 + exp(x − y)). Here log is the natural logarithm.
-/

open Real

namespace SubbandSlopeAndFermiAntiderivativeFor

/-- For q > 0, the dimensionless subband shape √(1 + q²) has the derivative q/√(1 + q²) with respect to q. -/
theorem subband_shape_derivative (q : ℝ) (hq : 0 < q) :
    deriv (fun q ↦ √(1 + q ^ 2)) q = q / √(1 + q ^ 2) := by
  have hder : HasDerivAt (fun q ↦ √(1 + q ^ 2)) _ q :=
    (((hasDerivAt_id' _).fun_pow 2).const_add 1).sqrt (by positivity)
  rw [hder.deriv]
  ring

/-- For x > 0 and fixed y, the derivative of −log(1 + exp(y − x)) with respect to the reduced energy x is the Fermi function 1/(1 + exp(x − y)). -/
theorem fermi_function_antiderivative (x y : ℝ) (hx : 0 < x) :
    deriv (fun x ↦ -log (1 + exp (y - x))) x = 1 / (1 + exp (x - y)) := by
  have hder : HasDerivAt (fun x ↦ -log (1 + exp (y - x))) _ x :=
    ((((hasDerivAt_id' _).const_sub y).exp.const_add 1).log (by positivity)).fun_neg
  rw [hder.deriv]
  simp only [Real.exp_add, Real.exp_sub, Real.exp_neg]
  field_simp
  ring

end SubbandSlopeAndFermiAntiderivativeFor
